import Mathlib

/-!
# Density dependence of the power absorbed in an inductive discharge

A coil with fixed current amplitude drives an inductive discharge at angular frequency ω. The plasma is treated as a one-turn loop of inductance L_p, with a constant electron momentum-transfer frequency ν_m. The electron density divided by a reference density is x. At the reference density, the electron contribution to the loop impedance has magnitude ωL_p. The constant bb is ω/√(ω² + ν_m²), and Db = 1 + 2·bb·x + x². The inductively absorbed power is proportional to x/Db, and rb = (1 − x²)/Db² describes its slope. The logarithmic derivative x·(d rb/dx)/rb, for 0 < x < 1, equals −2x²/(1 − x²) − 4(bb·x + x²)/Db.
-/

open Real

namespace DensityDependenceOfThePowerAbsorbed

/-- The derivative of x/Db, the density-dependent factor of the inductive power, with respect to the scaled electron density x is rb = (1 − x²)/Db². -/
theorem deriv_inductive_power_shape (x bb Db rb : ℝ) (hx : 0 < x) (hbb : 0 < bb) (eDb : Db = 1 + 2 * bb * x + x ^ 2)
    (erb : rb = (1 - x ^ 2) / Db ^ 2) :
    deriv (fun x ↦ x / (1 + 2 * bb * x + x ^ 2)) x = rb := by
  subst erb eDb
  have hder : HasDerivAt (fun x ↦ x / (1 + 2 * bb * x + x ^ 2)) _ x :=
    (hasDerivAt_id' _).fun_div ((((hasDerivAt_id' _).const_mul (2 * bb)).const_add 1).fun_add ((hasDerivAt_id' _).fun_pow 2)) (by positivity)
  rw [hder.deriv]
  ring

/-- The fraction (bb·x + x²)/Db, which appears in the logarithmic derivative of rb, has the derivative (bb + 2x + bb·x²)/Db² with respect to the scaled electron density x. -/
theorem deriv_fraction_in_log_slope (x bb Db : ℝ) (hx : 0 < x) (hbb : 0 < bb) (eDb : Db = 1 + 2 * bb * x + x ^ 2) :
    deriv (fun x ↦ (bb * x + x ^ 2) / (1 + 2 * bb * x + x ^ 2)) x = (bb + 2 * x + bb * x ^ 2) / Db ^ 2 := by
  subst eDb
  have hder : HasDerivAt (fun x ↦ (bb * x + x ^ 2) / (1 + 2 * bb * x + x ^ 2)) _ x :=
    (((hasDerivAt_id' _).const_mul bb).fun_add ((hasDerivAt_id' _).fun_pow 2)).fun_div ((((hasDerivAt_id' _).const_mul (2 * bb)).const_add 1).fun_add ((hasDerivAt_id' _).fun_pow 2)) (by positivity)
  rw [hder.deriv]
  ring

end DensityDependenceOfThePowerAbsorbed
